import Mathlib

/-!
# Thermal transformation of the mean and difference components of a Keldysh coordinate

A real coordinate has the values q₊ and q₋ on the forward and backward branches of the Keldysh contour, written q± = q ± q̃/2. Thus q is the branch mean and q̃ = q₊ − q₋ the branch difference. At inverse temperature β = 1/kT, the thermal transformation is q±(t) → q±(−t ± iħβ/2). With the Fourier convention q±(t) = ∫ dω/2π exp(−iωt) q±(ω), it becomes q±(ω) → exp(∓y) q±(−ω), where y = βħω/2. This form is taken as the premise.

In the theorems, y is βħω/2, q stands for the mean q(−ω), and qt for the difference q̃(−ω), so q ± qt/2 is q±(−ω). The identities are stated for positive real y, q and qt.
-/

open Real

namespace ThermalTransformationOfTheMeanAnd

/-- For positive y, q and qt, the mean of the transformed branch values exp(−y)(q + qt/2) and exp(y)(q − qt/2) equals cosh(y)·q − sinh(y)·qt/2. -/
theorem thermal_transform_of_branch_mean (y q qt : ℝ) (hy : 0 < y) (hq : 0 < q) (hqt : 0 < qt) :
    (exp (-y) * (q + qt / 2) + exp y * (q - qt / 2)) / 2 = cosh y * q - sinh y * qt / 2 := by
  simp only [Real.sinh_eq, Real.cosh_eq, Real.tanh_eq_sinh_div_cosh]
  field_simp
  ring

/-- For positive y, q and qt, the transformed forward value exp(−y)(q + qt/2) minus the transformed backward value exp(y)(q − qt/2) equals cosh(y)·qt − 2 sinh(y)·q. -/
theorem thermal_transform_of_branch_difference (y q qt : ℝ) (hy : 0 < y) (hq : 0 < q) (hqt : 0 < qt) :
    exp (-y) * (q + qt / 2) - exp y * (q - qt / 2) = cosh y * qt - 2 * sinh y * q := by
  simp only [Real.sinh_eq, Real.cosh_eq, Real.tanh_eq_sinh_div_cosh]
  field_simp
  ring

end ThermalTransformationOfTheMeanAnd
